import Mathlib

/-!
# Elastic cost of bonding two wafers with a curvature mismatch

Two unloaded coaxial wafers of radius b, Kirchhoff plates with rigidities D1, D2, common Poisson ratio n (assumed positive) and unstressed curvatures ka (upper), kb (lower), are bonded axisymmetrically out to radius a. Put k = ka−kb, Dr = D1·D2/(D1+D2), f1 = D2/(D1+D2), f2 = D1/(D1+D2), ls = (1−n)/(1+n), xs = a²/b². The upward deflections are w̄+f1·u and w̄−f2·u, with u their difference and w̄ their rigidity-weighted mean. With primes denoting derivatives in radius r, the radial and hoop curvatures are p = u″, q = u′/r, pm = w̄″, qm = w̄′/r. A plate's bending energy per area is half its rigidity times the bending form p²+2npq+q², evaluated on its own deflection. At equilibrium w̄ = 0, and u′ is −k·r in the bonded disc and As·r+Bs/r in the open annulus, which stores energy Uout. The cost Gs is the elastic energy added per newly bonded area.
-/

open Real

namespace ElasticCostOfBondingTwoWafers

/-- The bending form equals (1+n)/2 times the squared sum of the radial and hoop curvatures plus (1−n)/2 times their squared difference. -/
theorem bending_form_eq_weighted_squares (n p q : ℝ) (hn : 0 < n) :
    p ^ 2 + 2 * n * p * q + q ^ 2 = (1 + n) / 2 * (p + q) ^ 2 + (1 - n) / 2 * (p - q) ^ 2 := by
  ring

/-- The bending forms of the two wafers, weighted by D1 and D2, add up to that of the mean deflection weighted by D1+D2 plus that of the relative deflection weighted by the series rigidity D1·D2/(D1+D2). -/
theorem bending_energy_density_splits_into_mean_and_relative (D1 D2 n p q pm qm f1 f2 : ℝ) (hD1 : 0 < D1) (hD2 : 0 < D2) (hn : 0 < n)
    (ef1 : f1 = D2 / (D1 + D2)) (ef2 : f2 = D1 / (D1 + D2)) :
    D1 * ((pm + f1 * p) ^ 2 + 2 * n * (pm + f1 * p) * (qm + f1 * q) + (qm + f1 * q) ^ 2) + D2 * ((pm - f2 * p) ^ 2 + 2 * n * (pm - f2 * p) * (qm - f2 * q) + (qm - f2 * q) ^ 2) = (D1 + D2) * (pm ^ 2 + 2 * n * pm * qm + qm ^ 2) + D1 * D2 / (D1 + D2) * (p ^ 2 + 2 * n * p * q + q ^ 2) := by
  subst ef2 ef1
  field_simp
  ring

/-- The curvature ka − f1·(ka−kb) of the upper wafer in the bonded disc equals the rigidity-weighted mean of the two unstressed curvatures. -/
theorem upper_wafer_bonded_curvature_eq_weighted_mean (D1 D2 ka kb f1 : ℝ) (hD1 : 0 < D1) (hD2 : 0 < D2) (ef1 : f1 = D2 / (D1 + D2)) :
    ka - f1 * (ka - kb) = (D1 * ka + D2 * kb) / (D1 + D2) := by
  subst ef1
  field_simp
  ring

/-- The curvature kb + f2·(ka−kb) of the lower wafer in the bonded disc equals the rigidity-weighted mean of the two unstressed curvatures. -/
theorem lower_wafer_bonded_curvature_eq_weighted_mean (D1 D2 ka kb f2 : ℝ) (hD1 : 0 < D1) (hD2 : 0 < D2) (ef2 : f2 = D1 / (D1 + D2)) :
    kb + f2 * (ka - kb) = (D1 * ka + D2 * kb) / (D1 + D2) := by
  subst ef2
  field_simp
  ring

/-- With As = −k·ls·xs/(1+ls·xs) and Bs = −k·a²/(1+ls·xs), the annulus slope As·r + Bs/r takes at the front r = a the value −k·a of the slope in the bonded disc. -/
theorem annulus_slope_matches_disc_at_front (a b k n : ℝ) (ha : 0 < a) (hb : 0 < b) (hk : 0 < k) (hn : 0 < n)
    (hne : 1 + (1 - n) / (1 + n) * (a ^ 2 / b ^ 2) ≠ 0) :
    (-k) * ((1 - n) / (1 + n)) * (a ^ 2 / b ^ 2) / (1 + (1 - n) / (1 + n) * (a ^ 2 / b ^ 2)) * a + (-k) * a ^ 2 / (1 + (1 - n) / (1 + n) * (a ^ 2 / b ^ 2)) / a = (-k) * a := by
  grind

/-- With As = −k·ls·xs/(1+ls·xs) and Bs = −k·a²/(1+ls·xs), the expression π·Dr·[(1+n)·As²·(b²−a²) + (1−n)·Bs²·(1/a²−1/b²)] for the energy of the open annulus equals π·a²·(1+n)·Dr·k²·ls·(1−xs)/(1+ls·xs). -/
theorem annulus_energy_closed_form (a b k Dr n ls xs As Bs Uout : ℝ) (ha : 0 < a) (hb : 0 < b) (hk : 0 < k) (hDr : 0 < Dr)
    (hn : 0 < n) (hne : 1 + ls * xs ≠ 0) (els : ls = (1 - n) / (1 + n))
    (exs : xs = a ^ 2 / b ^ 2) (eAs : As = (-k) * ls * xs / (1 + ls * xs))
    (eBs : Bs = (-k) * a ^ 2 / (1 + ls * xs))
    (eUout : Uout = π * a ^ 2 * (1 + n) * Dr * k ^ 2 * ls * (1 - xs) / (1 + ls * xs)) :
    π * Dr * ((1 + n) * As ^ 2 * (b ^ 2 - a ^ 2) + (1 - n) * Bs ^ 2 * (1 / a ^ 2 - 1 / b ^ 2)) = Uout := by
  subst eUout eBs eAs exs els
  grind

/-- The cost of advancing the front, given as 2·Dr·(1+n)²·k²/(1+n+(1−n)·a²/b²)², equals 2·Dr·k²/(1+ls·xs)², where xs is the bonded area fraction. -/
theorem front_cost_in_terms_of_bonded_fraction (a b k Dr n Gs ls xs : ℝ) (ha : 0 < a) (hb : 0 < b) (hk : 0 < k) (hDr : 0 < Dr)
    (hn : 0 < n) (hne : (1 + n + (1 - n) * a ^ 2 / b ^ 2) ^ 2 ≠ 0)
    (hne1 : (1 + ls * xs) ^ 2 ≠ 0)
    (eGs : Gs = 2 * Dr * (1 + n) ^ 2 * k ^ 2 / (1 + n + (1 - n) * a ^ 2 / b ^ 2) ^ 2)
    (els : ls = (1 - n) / (1 + n)) (exs : xs = a ^ 2 / b ^ 2) :
    Gs = 2 * Dr * k ^ 2 / (1 + ls * xs) ^ 2 := by
  subst exs els eGs
  field_simp

/-- At the wafer edge, a = b, the expression for the cost of advancing the front takes the value (1+n)²·Dr·k²/2. -/
theorem front_cost_at_edge (b k Dr n : ℝ) (hb : 0 < b) (hk : 0 < k) (hDr : 0 < Dr) (hn : 0 < n)
    (hne : (1 + n + (1 - n) * b ^ 2 / b ^ 2) ^ 2 ≠ 0) :
    2 * Dr * (1 + n) ^ 2 * k ^ 2 / (1 + n + (1 - n) * b ^ 2 / b ^ 2) ^ 2 = (1 + n) ^ 2 * Dr * k ^ 2 / 2 := by
  field_simp
  ring

/-- The expression 2π·b²·Dr·k²·xs/(1+ls·xs) for the total elastic energy, taken at complete closure a = b and divided by the wafer area π·b², equals (1+n)·Dr·k². -/
theorem stored_energy_per_area_at_complete_closure (b k Dr n : ℝ) (hb : 0 < b) (hk : 0 < k) (hDr : 0 < Dr) (hn : 0 < n)
    (hne : 1 + (1 - n) / (1 + n) * (b ^ 2 / b ^ 2) ≠ 0) :
    π * b ^ 2 * 2 * Dr * k ^ 2 * (b ^ 2 / b ^ 2) / (1 + (1 - n) / (1 + n) * (b ^ 2 / b ^ 2)) / (π * b ^ 2) = (1 + n) * Dr * k ^ 2 := by
  field_simp
  ring

end ElasticCostOfBondingTwoWafers
